import Mathlib

/-!
# Free energy and barrier of a disc-shaped island on a crystal facet

A disc-shaped crystal island of radius r lies on a flat facet in contact with its undercooled one-component melt, at fixed temperature T and pressure. One layer has height hs, and its edge has free energy b per length, independent of direction, curvature and temperature. Freezing releases the Gibbs energy gv per volume of crystal. An island of n layers has edge energy n·b per length and height n·hs.

For the temperature dependence, crystal and melt have equal heat capacities, so gv = L(Tₘ − T)/Tₘ, with melting temperature Tₘ and latent heat L per volume of crystal. Then x = 2(Tₘ − T)/Tₘ is the undercooling in units of Tₘ/2, and the single-layer barrier divided by k_B·T is a/(x(2 − x)), with a = 4πb²/(hs·L·k_B·Tₘ).
-/

open Real

namespace FreeEnergyAndBarrierOfA

/-- The free energy of a single-layer island, edge term minus volume term, equals πb²/(hs·gv) minus a quadratic term in the deviation of r from the critical radius b/(hs·gv). -/
theorem island_free_energy_eq_barrier_sub_square (r b hs gv : ℝ) (hr : 0 < r) (hb : 0 < b) (hhs : 0 < hs) (hgv : 0 < gv) :
    2 * π * r * b - π * r ^ 2 * hs * gv = π * b ^ 2 / (hs * gv) - π * hs * gv * (r - b / (hs * gv)) ^ 2 := by
  field_simp
  ring

/-- With additive edge energies, an island of n layers has at the radius b/(hs·gv) a free energy of n times πb²/(hs·gv). -/
theorem multilayer_island_free_energy_at_critical_radius (b hs gv n : ℝ) (hb : 0 < b) (hhs : 0 < hs) (hgv : 0 < gv) (hn : 0 < n) :
    2 * π * (b / (hs * gv)) * n * b - π * (b / (hs * gv)) ^ 2 * n * hs * gv = n * π * b ^ 2 / (hs * gv) := by
  field_simp
  ring

/-- Minus x times the derivative with respect to x of the barrier in thermal units equals this barrier times 1 − x/(2 − x), where x/(2 − x) is the ratio of undercooling to temperature. -/
theorem thermal_barrier_response_to_undercooling (a x : ℝ) (ha : 0 < a) (hx : 0 < x) (hne : x * (2 - x) ≠ 0) (hne1 : 2 - x ≠ 0) :
    (-x) * deriv (fun x ↦ a / (x * (2 - x))) x = a / (x * (2 - x)) * (1 - x / (2 - x)) := by
  have hder : HasDerivAt (fun x ↦ a / (x * (2 - x))) _ x :=
    (hasDerivAt_const _ a).fun_div ((hasDerivAt_id' _).fun_mul ((hasDerivAt_id' _).const_sub 2)) hne
  rw [hder.deriv]
  field_simp
  ring

end FreeEnergyAndBarrierOfA
